import Mathlib

/-!
# Effective radial potential of a d electron in a screened atom: shell model and outer well

One electron moves in the effective radial potential of a screened nucleus, as in a model of the 5d orbital collapse from Cs to La. Atomic units are used, spin and relativity are left out, and r is the distance from the nucleus.

Outside the core the potential is −zz/r + ll(ll + 1)/(2r²), where zz is the screened charge seen there and ll is the orbital angular momentum quantum number.

In the shell model the nuclear charge is Zs, and the other Zs − 1 electrons lie on a thin spherical shell of radius x. For a d electron (ll = 2, zz = 1) the potential is 3/r² − Zs/r + (Zs − 1)/x inside the shell and 3/r² − 1/r outside it. All of r, x, Zs, ll and zz are taken as positive real numbers.
-/

open Real

namespace EffectiveRadialPotentialOfAD

/-- The inner expression for the d-electron potential, continued to any radius r > 0, minus the outer expression equals (Zs − 1)(1/x − 1/r). -/
theorem inner_minus_outer_shell_potential (r x Zs : ℝ) (hr : 0 < r) (hx : 0 < x) (hZs : 0 < Zs) :
    3 / r ^ 2 - Zs / r + (Zs - 1) / x - (3 / r ^ 2 - 1 / r) = (Zs - 1) * (1 / x - 1 / r) := by
  ring

/-- The derivative of the outer effective potential with respect to r vanishes at r = ll(ll + 1)/zz. -/
theorem outer_potential_stationary_radius (ll zz : ℝ) (hll : 0 < ll) (hzz : 0 < zz) :
    deriv (fun r ↦ (-zz) / r + ll * (ll + 1) / (2 * r ^ 2)) (ll * (ll + 1) / zz) = 0 := by
  have hder : HasDerivAt (fun r ↦ (-zz) / r + ll * (ll + 1) / (2 * r ^ 2)) _ (ll * (ll + 1) / zz) :=
    ((hasDerivAt_const _ (-zz)).fun_div (hasDerivAt_id' _) (by positivity)).fun_add ((hasDerivAt_const _ (ll * (ll + 1))).fun_div (((hasDerivAt_id' _).fun_pow 2).const_mul 2) (by positivity))
  rw [hder.deriv]
  grind

/-- At r = ll(ll + 1)/zz the outer effective potential equals −zz²/(2 ll(ll + 1)). -/
theorem outer_potential_value_at_stationary_radius (ll zz : ℝ) (hll : 0 < ll) (hzz : 0 < zz) :
    (-zz) / (ll * (ll + 1) / zz) + ll * (ll + 1) / (2 * (ll * (ll + 1) / zz) ^ 2) = (-zz ^ 2) / (2 * ll * (ll + 1)) := by
  field_simp
  ring

/-- The outer effective potential is zero at r = ll(ll + 1)/(2 zz), where the Coulomb and centrifugal terms cancel. -/
theorem outer_potential_zero_at_half_stationary_radius (ll zz : ℝ) (hll : 0 < ll) (hzz : 0 < zz) :
    (-zz) / (ll * (ll + 1) / (2 * zz)) + ll * (ll + 1) / (2 * (ll * (ll + 1) / (2 * zz)) ^ 2) = 0 := by
  field_simp
  ring

end EffectiveRadialPotentialOfAD
